import Mathlib

/-!
# Cascaded Engines and the Vapour Pressure of a Model Steam

Reversible engines in cascade require the heat ratio f (heat taken in over heat given off) to satisfy f(t1, t3) = f(t1, t2) f(t2, t3), where t1, t2, t3 are empirical reservoir temperatures. The trial form is f(t1, t2) = 1 + b(t1 − t2), with constant b.

The model steam has ideal-gas vapour, liquid of zero volume and constant specific heat c, and latent heat L = L₁ + k(T₁ − T) per unit mass. T is the thermodynamic temperature, T₁ a reference temperature and r the gas constant per unit mass. Then y = T/T₁, aa = (L₁ + kT₁)/(rT₁), kk = k/r and gg = c/r. The vapour pressure is p = p₁ exp(aa(1 − 1/y) − kk log y), with p₁ its value at T₁. Gibbs energies are per unit mass, in units of rT₁, with liquid enthalpy cT and liquid entropy zero at T₁.
-/

open Real

namespace CascadedEnginesAndTheVapourPressure

/-- For the linear trial form, the product f(t1, t2) f(t2, t3) differs from f(t1, t3) by b²(t1 − t2)(t2 − t3). -/
theorem linear_heat_ratio_cascade_defect (b t1 t2 t3 : ℝ) :
    (1 + b * (t1 - t2)) * (1 + b * (t2 - t3)) - (1 + b * (t1 - t3)) = b ^ 2 * (t1 - t2) * (t2 - t3) := by
  ring

/-- The derivative of ln(p/p₁) with respect to y is (aa − kk·y)/y², which is the Clapeyron slope L/(rT₁y²) for the model steam. -/
theorem deriv_log_vapour_pressure (y aa kk : ℝ) (hy : 0 < y) (haa : 0 < aa) (hkk : 0 < kk) :
    deriv (fun y ↦ log (exp (aa * (1 - 1 / y) - kk * log y))) y = (aa - kk * y) / y ^ 2 := by
  have hder : HasDerivAt (fun y ↦ log (exp (aa * (1 - 1 / y) - kk * log y))) _ y :=
    (((((hasDerivAt_const _ 1).fun_div (hasDerivAt_id' _) (by positivity)).const_sub 1).const_mul aa).fun_sub (((hasDerivAt_id' _).log (by positivity)).const_mul kk)).exp.log (by positivity)
  rw [hder.deriv]
  field_simp
  ring

/-- At the vapour pressure p, the specific Gibbs energy of the liquid equals that of the vapour in the model steam. -/
theorem liquid_gibbs_eq_vapour_gibbs (y aa kk gg : ℝ) (hy : 0 < y) (haa : 0 < aa) (hkk : 0 < kk) (hgg : 0 < gg) :
    gg * y - gg * y * log y = (gg - kk) * y + aa - (gg - kk) * y * log y + y * (aa * (1 - 1 / y) - kk * log y) - (aa - kk) * y := by
  field_simp
  ring

end CascadedEnginesAndTheVapourPressure
